import Mathlib

/-!
# Surface photovoltage near flat bands with the Dember voltage

An n-type semiconductor (bulk electron density n₀, thermal voltage V_T) absorbs light at its surface, in steady state at open circuit. Premises: Boltzmann statistics, a thin recombination-free barrier, surface states of fixed occupancy capturing both carriers with velocity s and emitting electrons at their dark rate, and a quasi-neutral region with electron density n₀ + Δ and hole density Δ.

With barrier height U (dark: V₀), y = exp(−U/V_T) and yd = exp(−V₀/V_T); r is the surface recombination flux divided by s·n₀; b is the electron-to-hole mobility ratio; z is the local Δ/n₀, and d its value at the barrier edge; x is depth beyond that edge, in decay lengths of a trial exponential profile. The surface electron and hole balances are (1 + d)y = yd + r and d = ry. The photovoltage V is the barrier reduction plus the neutral region's Dember voltage V_D.
-/

open Real

namespace SurfacePhotovoltageNearFlatBandsWith

/-- For y² ≠ 1, the expressions r = (y − yd)/(1 − y²) and d = y(y − yd)/(1 − y²) satisfy the surface electron balance (1 + d)y = yd + r. -/
theorem parametric_solution_satisfies_electron_balance (y yd : ℝ) (hy : 0 < y) (hyd : 0 < yd) (hne : 1 - y ^ 2 ≠ 0) :
    (1 + y * (y - yd) / (1 - y ^ 2)) * y = yd + (y - yd) / (1 - y ^ 2) := by
  field_simp
  ring

/-- For y² ≠ 1, the reduced surface recombination flux r = (y − yd)/(1 − y²) has the derivative dr/dy = (1 − 2y·yd + y²)/(1 − y²)². -/
theorem deriv_surface_flux_wrt_barrier_factor (y yd : ℝ) (hy : 0 < y) (hyd : 0 < yd) (hne : 1 - y ^ 2 ≠ 0) (hne1 : (1 - y ^ 2) ^ 2 ≠ 0) :
    deriv (fun y ↦ (y - yd) / (1 - y ^ 2)) y = (1 - 2 * y * yd + y ^ 2) / (1 - y ^ 2) ^ 2 := by
  have hder : HasDerivAt (fun y ↦ (y - yd) / (1 - y ^ 2)) _ y :=
    ((hasDerivAt_id' _).sub_const yd).fun_div (((hasDerivAt_id' _).fun_pow 2).const_sub 1) hne
  rw [hder.deriv]
  ring

/-- For the trial profile z = d·exp(−x) and the field −(b − 1)(dz/dx)/[b + (b + 1)z], in units of V_T per decay length, the drift and diffusion currents of electrons and holes add up to zero. -/
theorem dember_field_cancels_current_for_exponential_profile (b d x : ℝ) (hb : 0 < b) (hd : 0 < d) (hx : 0 < x) :
    (b * (1 + d * exp (-x)) + d * exp (-x)) * ((-(b - 1)) * deriv (fun x ↦ d * exp (-x)) x / (b + (b + 1) * d * exp (-x))) + (b - 1) * deriv (fun x ↦ d * exp (-x)) x = 0 := by
  have hder : HasDerivAt (fun x ↦ d * exp (-x)) _ x :=
    (hasDerivAt_id' _).fun_neg.exp.const_mul d
  rw [hder.deriv]
  field_simp
  ring

/-- The reduced Dember voltage V_D/V_T = [(b − 1)/(b + 1)] ln[1 + (b + 1)d/b] has the derivative (b − 1)/[b + (b + 1)d] with respect to the injection level d. -/
theorem deriv_dember_voltage_wrt_injection_level (b d : ℝ) (hb : 0 < b) (hd : 0 < d) :
    deriv (fun d ↦ (b - 1) / (b + 1) * log (1 + (b + 1) * d / b)) d = (b - 1) / (b + (b + 1) * d) := by
  have hder : HasDerivAt (fun d ↦ (b - 1) / (b + 1) * log (1 + (b + 1) * d / b)) _ d :=
    (((((hasDerivAt_id' _).const_mul (b + 1)).div_const b).const_add 1).log (by positivity)).const_mul ((b - 1) / (b + 1))
  rw [hder.deriv]
  field_simp

/-- In units of the hole diffusion coefficient, the diffusion term 1 and the Dember drift term z(b − 1)/[b + (b + 1)z] add up to the ambipolar diffusion coefficient b(1 + 2z)/[b + (b + 1)z]. -/
theorem hole_diffusion_plus_drift_eq_ambipolar_coefficient (b z : ℝ) (hb : 0 < b) (hz : 0 < z) :
    1 + z * (b - 1) / (b + (b + 1) * z) = b * (1 + 2 * z) / (b + (b + 1) * z) := by
  field_simp
  ring

/-- The function g(d) = ln(1 + d) − [(b − 1)/(b + 1)] ln[1 + (b + 1)d/b], the shortfall of V/V_T from the logarithmic law ln(1 + r/yd), has the derivative (1 + 2d)/[(1 + d)(b + (b + 1)d)] with respect to d. -/
theorem deriv_shortfall_from_logarithmic_law (b d : ℝ) (hb : 0 < b) (hd : 0 < d) :
    deriv (fun d ↦ log (1 + d) - (b - 1) / (b + 1) * log (1 + (b + 1) * d / b)) d = (1 + 2 * d) / ((1 + d) * (b + (b + 1) * d)) := by
  have hder : HasDerivAt (fun d ↦ log (1 + d) - (b - 1) / (b + 1) * log (1 + (b + 1) * d / b)) _ d :=
    (((hasDerivAt_id' _).const_add 1).log (by positivity)).fun_sub ((((((hasDerivAt_id' _).const_mul (b + 1)).div_const b).const_add 1).log (by positivity)).const_mul ((b - 1) / (b + 1)))
  rw [hder.deriv]
  field_simp
  ring

/-- The difference between 1/b and the slope (1 + 2d)/[(1 + d)(b + (b + 1)d)] of the shortfall from the logarithmic law equals d(1 + (b + 1)d)/[b(1 + d)(b + (b + 1)d)]. -/
theorem inverse_mobility_ratio_sub_shortfall_slope (b d : ℝ) (hb : 0 < b) (hd : 0 < d) :
    1 / b - (1 + 2 * d) / ((1 + d) * (b + (b + 1) * d)) = d * (1 + (b + 1) * d) / (b * (1 + d) * (b + (b + 1) * d)) := by
  field_simp
  ring

/-- With y = 2(r + yd)/[1 + √(1 + 4r(r + yd))], the reduced photovoltage V/V_T = ln(y/yd) + [(b − 1)/(b + 1)] ln[1 + (b + 1)ry/b] has the derivative 1/yd − yd/b with respect to r at r = 0. -/
theorem photovoltage_slope_at_zero_illumination (b yd : ℝ) (hb : 0 < b) (hyd : 0 < yd) (hne : 1 + √(1 + 4 * 0 * (0 + yd)) ≠ 0) :
    deriv (fun r ↦ log (2 * (r + yd) / (1 + √(1 + 4 * r * (r + yd))) / yd) + (b - 1) / (b + 1) * log (1 + (b + 1) / b * r * 2 * (r + yd) / (1 + √(1 + 4 * r * (r + yd))))) 0 = 1 / yd - yd / b := by
  have hder : HasDerivAt (fun r ↦ log (2 * (r + yd) / (1 + √(1 + 4 * r * (r + yd))) / yd) + (b - 1) / (b + 1) * log (1 + (b + 1) / b * r * 2 * (r + yd) / (1 + √(1 + 4 * r * (r + yd))))) _ 0 :=
    ((((((hasDerivAt_id' _).add_const yd).const_mul 2).fun_div ((((((hasDerivAt_id' _).const_mul 4).fun_mul ((hasDerivAt_id' _).add_const yd)).const_add 1).sqrt (by positivity)).const_add 1) (by positivity)).div_const yd).log (by positivity)).fun_add ((((((((hasDerivAt_id' _).const_mul ((b + 1) / b)).mul_const 2).fun_mul ((hasDerivAt_id' _).add_const yd)).fun_div ((((((hasDerivAt_id' _).const_mul 4).fun_mul ((hasDerivAt_id' _).add_const yd)).const_add 1).sqrt (by positivity)).const_add 1) (by positivity)).const_add 1).log (by positivity)).const_mul ((b - 1) / (b + 1)))
  rw [hder.deriv]
  grind

end SurfacePhotovoltageNearFlatBandsWith
